import Mathlib

/-!
# Local friendliness bound with faulty reports and its coherence threshold

Alice and Bob each hold an NV-centre electron qubit whose z value is recorded by a nuclear-spin "friend"; records are assumed to be observed events. If Alice's report differs from her friend's record with probability ε ≤ 1/2, then absoluteness of events, no-superdeterminism and locality bound the CHSH sum S by B = 2+4ε. For a Bell pair of weight V in white noise, with independent report flips, unitary quantum theory gives S_Q = 2V√((1−2ε)²+κ²), where κ is the factor by which decoherence reduces the xx correlation. Setting S_Q = B gives the threshold κ_c² = (1+2ε)²/V² − (1−2ε)².

In the theorems, e2 is the report error probability ε and e1 is the noise weight 1−V. Where w appears, it scales both errors together: ε = w·e2 and V = 1−w·e1.
-/

open Real

namespace LocalFriendlinessBoundWithFaultyReports

/-- The weighted average of S = 4 (a box, with weight 2·e2) and S = 2 (a deterministic strategy, with weight 1 − 2·e2) equals the relaxed bound 2 + 4·e2. -/
theorem mixture_chsh_value_eq_relaxed_bound (e2 : ℝ) (he2 : 0 < e2) :
    2 * e2 * 4 + (1 - 2 * e2) * 2 = 2 + 4 * e2 := by
  ring

/-- With noise weight w·e1 and report error probability w·e2, the derivative of κ_c² with respect to w at w = 0 is 2·e1 + 8·e2. -/
theorem threshold_coherence_sq_first_order_in_errors (e1 e2 : ℝ) (he1 : 0 < e1) (he2 : 0 < e2) (hne : (1 - 0 * e1) ^ 2 ≠ 0) :
    deriv (fun w ↦ (1 + 2 * w * e2) ^ 2 / (1 - w * e1) ^ 2 - (1 - 2 * w * e2) ^ 2) 0 = 2 * e1 + 8 * e2 := by
  have hder : HasDerivAt (fun w ↦ (1 + 2 * w * e2) ^ 2 / (1 - w * e1) ^ 2 - (1 - 2 * w * e2) ^ 2) _ 0 :=
    ((((((hasDerivAt_id' _).const_mul 2).mul_const e2).const_add 1).fun_pow 2).fun_div ((((hasDerivAt_id' _).mul_const e1).const_sub 1).fun_pow 2) (by positivity)).fun_sub (((((hasDerivAt_id' _).const_mul 2).mul_const e2).const_sub 1).fun_pow 2)
  rw [hder.deriv]
  ring

/-- Adding 8·e2 to (1 − 2·e2)² gives (1 + 2·e2)², the square of half the relaxed bound. That is, at V = 1 the threshold expression κ_c² equals 8·e2 exactly. -/
theorem threshold_coherence_sq_without_white_noise (e2 : ℝ) (he2 : 0 < e2) :
    (1 - 2 * e2) ^ 2 + 8 * e2 = (1 + 2 * e2) ^ 2 := by
  ring

end LocalFriendlinessBoundWithFaultyReports
